import Mathlib

/-!
# Curvature and strain misfit of two wafers bonded in a bent state

Two initially flat, stress-free wafers with the same elastic constants are bent separately to the same spherical curvature, bonded without slip, and released from all external forces and moments. They are treated as linear elastic plates. The upper wafer has thickness ta and the lower wafer thickness tb. The curvature of both at bonding is q, positive for a shape that is convex upward, and kf is the curvature that the bonded stack retains after release. Before release, the in-plane strain in each wafer is q times the height above that wafer's own midplane. The relation kf = 3·q·ta·tb/(ta + tb)², which follows from the balance of forces and moments, is a premise wherever kf appears.
-/

open Real

namespace CurvatureAndStrainMisfitOfTwo

/-- The retained curvature equals three quarters of the curvature at bonding, times one minus the square of the ratio of the thickness difference to the total thickness. -/
theorem retained_curvature_from_relative_thickness_difference (ta tb q kf : ℝ) (hta : 0 < ta) (htb : 0 < tb) (hq : 0 < q)
    (ekf : kf = 3 * q * ta * tb / (ta + tb) ^ 2) :
    kf = 3 * q / 4 * (1 - ((ta - tb) / (ta + tb)) ^ 2) := by
  subst ekf
  field_simp
  ring

/-- At the bond interface, the strain of the lower wafer before release exceeds that of the upper wafer by the curvature at bonding times half the total thickness. -/
theorem strain_misfit_of_bonded_faces (ta tb q : ℝ) (hta : 0 < ta) (htb : 0 < tb) (hq : 0 < q) :
    q * (0 + tb / 2) - q * (0 - ta / 2) = q * (ta + tb) / 2 := by
  ring

/-- In the released stack, the couple of the opposite membrane forces in the two wafers is equal in magnitude to the sum of the wafers' own bending moments. Both sides are per unit width and divided by the common elastic modulus for equal in-plane strains. -/
theorem membrane_force_couple_eq_bending_moments (ta tb q kf : ℝ) (hta : 0 < ta) (htb : 0 < tb) (hq : 0 < q)
    (ekf : kf = 3 * q * ta * tb / (ta + tb) ^ 2) :
    (q - kf) * ta * tb * (ta + tb) / 4 = kf * (ta ^ 3 + tb ^ 3) / 12 := by
  subst ekf
  field_simp
  ring

end CurvatureAndStrainMisfitOfTwo
